import Mathlib

/-!
# Ion mobilities and the rest frame of a closed cell

A liquid of uniform composition carries an electric field along one axis. Mobilities are signed drift velocities per field: uc for cations, ua for anions, with difference dl = uc − ua. A common shift w can be added to both. The charge numbers are zp for the cation and −zn for the anion; cc is the cation concentration, and electroneutrality makes the anion concentration zp·cc/zn.

Vc and Va are the constant molar volumes of cation and anion, mc and ma their masses. In a pure 1:1 liquid the ions fill the volume, so each has concentration 1/(Vc + Va). The anion volume fraction is fa, and t is the cation transference number relative to a neutral solvent.

In a closed cell with walls at rest, incompressibility makes the net volume flux zero. This condition fixes the mobilities relative to the walls; a centre of mass at rest is a different condition.
-/

open Real

namespace IonMobilitiesAndTheRestFrame

/-- In an electroneutral electrolyte, the current density divided by the Faraday constant and the field equals zp·cc times the difference between the cation and anion mobilities. -/
theorem current_eq_mobility_difference (zp zn cc uc ua : ℝ) (hzp : 0 < zp) (hzn : 0 < zn) (hcc : 0 < cc) :
    zp * cc * uc - zn * (zp * cc / zn) * ua = zp * cc * (uc - ua) := by
  field_simp

/-- The current density per Faraday constant and field has zero derivative with respect to a common shift w of both ion mobilities. -/
theorem deriv_current_common_shift_eq_zero (zp zn cc uc ua w : ℝ) (hzp : 0 < zp) (hzn : 0 < zn) (hcc : 0 < cc) :
    deriv (fun w ↦ zp * cc * (uc + w) - zn * (zp * cc / zn) * (ua + w)) w = 0 := by
  have hder : HasDerivAt (fun w ↦ zp * cc * (uc + w) - zn * (zp * cc / zn) * (ua + w)) _ w :=
    (((hasDerivAt_id' _).const_add uc).const_mul (zp * cc)).fun_sub (((hasDerivAt_id' _).const_add ua).const_mul (zn * (zp * cc / zn)))
  rw [hder.deriv]
  field_simp
  ring

/-- For a pure 1:1 liquid with the mobilities that keep its centre of mass at rest, the net volume flux per field is dl times the difference between the anion's mass fraction and its volume fraction. -/
theorem volume_flux_of_resting_center_of_mass (Vc Va mc ma dl : ℝ) (hVc : 0 < Vc) (hVa : 0 < Va) (hmc : 0 < mc) (hma : 0 < ma)
    (hdl : 0 < dl) :
    (Vc * ma * dl / (mc + ma) - Va * mc * dl / (mc + ma)) / (Vc + Va) = (ma / (mc + ma) - Va / (Vc + Va)) * dl := by
  field_simp
  ring

/-- When the solvent's volume fraction is set to zero in the zero-volume-flux expression for the cation mobility, the transference number cancels and fa·dl remains. -/
theorem cation_mobility_without_solvent (dl t fa : ℝ) (hdl : 0 < dl) (ht : 0 < t) (hfa : 0 < fa) :
    ((1 - t) * fa - t * (1 - fa)) * dl + t * dl = fa * dl := by
  ring

/-- For a pure 1:1 liquid with the mobilities that give zero net volume flux, the centre-of-mass velocity per field is dl times the difference between the anion's volume fraction and its mass fraction. -/
theorem center_of_mass_velocity_of_zero_volume_flux (Vc Va mc ma dl : ℝ) (hVc : 0 < Vc) (hVa : 0 < Va) (hmc : 0 < mc) (hma : 0 < ma)
    (hdl : 0 < dl) :
    (mc * Va * dl / (Vc + Va) - ma * Vc * dl / (Vc + Va)) / (mc + ma) = (Va / (Vc + Va) - ma / (mc + ma)) * dl := by
  field_simp
  ring

end IonMobilitiesAndTheRestFrame
